import Mathlib

/-!
# Scattering length near a magnetic Feshbach resonance

Two slow atoms collide in one open channel, coupled without loss to one closed-channel bound level whose energy is linear in the magnetic field. The scattering length then has a pole at one field.

In inverse_detuning_difference, x and y are two magnetic fields and d is the field of the pole.

In scattering_length_difference_exponential_coupling, ħ²/(2m) = 1 with m the reduced mass, and the open channel has only a hard wall. The coupling at distance s from the wall is g·exp(−s/b). x and y are two energies of the uncoupled level, measured from the open threshold. At zero energy and unit outer slope, the closed-channel amplitude for x is A = −g·b²/(x − g²b³/2), and the scattering length is the wall radius plus A·g·b².

In scattering_length_slope_at_zero, Bf is the field, Bp the pole, D the resonance width and ab the background scattering length; the scattering length is ab·(1 − D/(Bf − Bp)).
-/

open Real

namespace ScatteringLengthNearAMagneticFeshbach

/-- The difference of two magnetic fields, divided by the product of their detunings from the pole, equals the inverse detuning of the second field minus that of the first. -/
theorem inverse_detuning_difference (x y d : ℝ) (hx : 0 < x) (hy : 0 < y) (hd : 0 < d) (hne : (x - d) * (y - d) ≠ 0)
    (hne1 : y - d ≠ 0) (hne2 : x - d ≠ 0) :
    (x - y) / ((x - d) * (y - d)) = 1 / (y - d) - 1 / (x - d) := by
  field_simp
  ring

/-- For the hard wall with exponential coupling, the difference of the scattering lengths at two level energies equals the difference of these energies times the product of the two closed-channel amplitudes. -/
theorem scattering_length_difference_exponential_coupling (x y g b : ℝ) (hx : 0 < x) (hy : 0 < y) (hg : 0 < g) (hb : 0 < b)
    (hne : x - g ^ 2 * b ^ 3 / 2 ≠ 0) (hne1 : y - g ^ 2 * b ^ 3 / 2 ≠ 0) :
    ((-g) * b ^ 2 / (x - g ^ 2 * b ^ 3 / 2) - (-g) * b ^ 2 / (y - g ^ 2 * b ^ 3 / 2)) * g * b ^ 2 = (x - y) * ((-g) * b ^ 2 / (x - g ^ 2 * b ^ 3 / 2)) * ((-g) * b ^ 2 / (y - g ^ 2 * b ^ 3 / 2)) := by
  grind

/-- At the field Bp + D, where the scattering length vanishes, its derivative with respect to the field is the background scattering length divided by the resonance width, for positive values of both. -/
theorem scattering_length_slope_at_zero (Bp D ab : ℝ) (hBp : 0 < Bp) (hD : 0 < D) (hab : 0 < ab) (hne : Bp + D - Bp ≠ 0) :
    deriv (fun Bf ↦ ab * (1 - D / (Bf - Bp))) (Bp + D) = ab / D := by
  have hder : HasDerivAt (fun Bf ↦ ab * (1 - D / (Bf - Bp))) _ (Bp + D) :=
    (((hasDerivAt_const _ D).fun_div ((hasDerivAt_id' _).sub_const Bp) (by positivity)).const_sub 1).const_mul ab
  rw [hder.deriv]
  field_simp
  ring

end ScatteringLengthNearAMagneticFeshbach
